import Mathlib

/-!
# Radius of a self-catalysed InAs nanowire near the arsenic threshold

An InAs nanowire lengthens at constant arsenic-limited speed v₅ under an indium droplet of constant contact angle. Indium arrives directly (supply speed v₃) and by sidewall diffusion. The cylindrical sidewall, of length Ls, receives flux Js. Its adatoms have diffusivity Ds, diffusion length ls and stationary density n(z) at distance z below the absorbing droplet, without substrate exchange.

For Ls ≫ ls, the top radius Rr obeys dRr/dts = ks·(Cs/Rr−w). Here ts is time, Cs/Rr the sidewall supply speed, w = v₅−v₃ and ks = Ω_L/(f·Ω_S), with Ω_L the volume per liquid atom, Ω_S that per solid pair and πf·Rr³/3 the droplet volume. The initial radius is r.

Put rr = v₅/v₃ and Λ = Cs/v₃. Above threshold (rr > 1), the steady radius is R* = Cs/w = Λ/(rr−1), the relaxation time τ = Cs/(ks·w²) and the decay length ℓ = v₅τ = (Λ/ks)·rr/(rr−1)².
-/

open Real

namespace RadiusOfASelfCatalysedInas

/-- For the adatom density n(z) = (Js·ls²/Ds)·(1 − cosh((Ls−z)/ls)/cosh(Ls/ls)), the diffusion current into the droplet per unit circumference, Ds·n′(0), equals Js·ls·tanh(Ls/ls). -/
theorem sidewall_current_per_unit_circumference (Ls ls Js Ds : ℝ) (hLs : 0 < Ls) (hls : 0 < ls) (hJs : 0 < Js) (hDs : 0 < Ds) :
    Ds * deriv (fun z ↦ Js * ls ^ 2 / Ds * (1 - cosh ((Ls - z) / ls) / cosh (Ls / ls))) 0 = Js * ls * tanh (Ls / ls) := by
  have hder : HasDerivAt (fun z ↦ Js * ls ^ 2 / Ds * (1 - cosh ((Ls - z) / ls) / cosh (Ls / ls))) _ 0 :=
    (((((hasDerivAt_id' _).const_sub Ls).div_const ls).cosh.div_const (cosh (Ls / ls))).const_sub 1).const_mul (Js * ls ^ 2 / Ds)
  rw [hder.deriv]
  simp only [Real.sinh_eq, Real.cosh_eq, Real.tanh_eq_sinh_div_cosh]
  field_simp
  ring

/-- Above threshold (w > 0), the derivative of the radial growth rate ks·(Cs/Rr − w) with respect to the radius, taken at the steady radius Cs/w, is −ks·w²/Cs, that is −1/τ. -/
theorem radial_rate_slope_at_steady_radius (w Cs ks : ℝ) (hw : 0 < w) (hCs : 0 < Cs) (hks : 0 < ks) :
    deriv (fun Rr ↦ ks * (Cs / Rr - w)) (Cs / w) = (-ks) * w ^ 2 / Cs := by
  have hder : HasDerivAt (fun Rr ↦ ks * (Cs / Rr - w)) _ (Cs / w) :=
    (((hasDerivAt_const _ Cs).fun_div (hasDerivAt_id' _) (by positivity)).sub_const w).const_mul ks
  rw [hder.deriv]
  field_simp
  ring

/-- The logarithmic derivative of 1/(rr−1), which above threshold is the reduced steady radius R*/Λ, with respect to ln rr equals −rr/(rr−1). -/
theorem steady_radius_logarithmic_sensitivity (rr : ℝ) (hrr : 0 < rr) (hne : rr - 1 ≠ 0) :
    rr * deriv (fun rr ↦ 1 / (rr - 1)) rr * (rr - 1) = (-rr) / (rr - 1) := by
  have hder : HasDerivAt (fun rr ↦ 1 / (rr - 1)) _ rr :=
    (hasDerivAt_const _ 1).fun_div ((hasDerivAt_id' _).sub_const 1) hne
  rw [hder.deriv]
  field_simp
  ring

/-- For ts > 0, the radius √(r² + 2·ks·Cs·ts) has a time derivative equal to ks·Cs divided by that radius, so it satisfies the radius equation at threshold (w = 0). -/
theorem square_root_law_solves_threshold_equation (r Cs ks ts : ℝ) (hr : 0 < r) (hCs : 0 < Cs) (hks : 0 < ks) (hts : 0 < ts) :
    deriv (fun ts ↦ √(r ^ 2 + 2 * ks * Cs * ts)) ts = ks * Cs / √(r ^ 2 + 2 * ks * Cs * ts) := by
  have hder : HasDerivAt (fun ts ↦ √(r ^ 2 + 2 * ks * Cs * ts)) _ ts :=
    (((hasDerivAt_id' _).const_mul (2 * ks * Cs)).const_add (r ^ 2)).sqrt (by positivity)
  rw [hder.deriv]
  ring

/-- The identity rr/(rr−1)² = (1/(rr−1))·(1 + 1/(rr−1)) holds for positive rr ≠ 1. Above threshold it expresses the decay length through the steady radius as ks·ℓ/Λ = (R*/Λ)·(1 + R*/Λ). -/
theorem decay_length_in_terms_of_steady_radius (rr : ℝ) (hrr : 0 < rr) (hne : (rr - 1) ^ 2 ≠ 0) (hne1 : rr - 1 ≠ 0) :
    rr / (rr - 1) ^ 2 = 1 / (rr - 1) * (1 + 1 / (rr - 1)) := by
  field_simp
  ring

end RadiusOfASelfCatalysedInas
